import Mathlib

/-!
# Ion tilt and space charge in a sheath over a rippled electrode

A conducting wall at z = hh·cos(k·y) faces a plasma. Singly charged positive ions start from rest at the sheath edge and cross a steady, collisionless, electron-free sheath that obeys Child's law when the wall is flat. The ripple is shallow, k·hh ≪ 1. Here hh is the ripple amplitude, k its wavenumber (2π divided by the wavelength), s the thickness of the flat-wall sheath, V the positive voltage across the sheath, and E1 the field strength at the flat wall. The tilt of an ion path is the ratio of transverse to downward speed at impact. Ripples are called short for k·s ≫ 1 and long for k·s ≪ 1; the short-ripple tilt amplitude 2·hh/(3·s) assumes that ions have their full impact speed throughout the disturbed layer.
-/

open Real

namespace IonTiltAndSpaceChargeIn

/-- The ion tilt amplitude for short ripples, 2·hh/(3·s), divided by the one for long ripples, k·hh, equals 2/(3·k·s). -/
theorem short_to_long_ripple_tilt_amplitude_ratio (s k hh : ℝ) (hs : 0 < s) (hk : 0 < k) (hhh : 0 < hh) :
    2 * hh / (3 * s) / (k * hh) = 2 / (3 * k * s) := by
  field_simp

/-- Take 4·V/(9·s²) as the ion charge density at the wall over ε₀, and (E1·hh/(2·V))/(k·s) as the estimated fractional change in ion density. Their product, divided by the comparison scale k²·E1·hh in Poisson's equation, equals 2/(9·(k·s)³). -/
theorem relative_space_charge_source_estimate (s k hh V E1 : ℝ) (hs : 0 < s) (hk : 0 < k) (hhh : 0 < hh) (hV : 0 < V) (hE1 : 0 < E1) :
    4 * V / (9 * s ^ 2) * (E1 * hh / (2 * V)) / (k * s) / (k ^ 2 * E1 * hh) = 2 / (9 * (k * s) ^ 3) := by
  field_simp
  ring

end IonTiltAndSpaceChargeIn
